import Mathlib

/-!
# Power balance of an inductive discharge with negative ions

An inductive discharge at fixed coil current and electron temperature contains electrons (density ne), confined negative ions (nn) and positive ions (ne+nn); al = nn/ne. The absorbed power is 2Pₘx/(1+x²), where x = ne/nz and nz is the electron density at which the plasma loop's resistance equals its reactance. The power lost per volume is w1·ne + w2·(ne+nn), with w1 the collisional loss per electron and w2 the wall loss per positive ion; k = w2/(w1+w2) and y = k·nn/nz. In units of volume·(w1+w2)·nz, Pₘ is p and absorbed minus lost power is Yx − y, where Yx = 2px/(1+x²) − x. Negative ions form by attachment, at frequency a·Kᵣ·nz per electron, and recombine with positive ions with rate coefficient Kᵣ; Gx is their reduced net production rate. In the theorem on Gx, w1 denotes Kᵣ instead.
-/

open Real

namespace PowerBalanceOfAnInductiveDischarge

/-- The absorbed power falls short of Pₘ by the fraction (1 − x)²/(1 + x²). -/
theorem absorbed_power_shortfall (x : ℝ) (hx : 0 < x) :
    1 - 2 * x / (1 + x ^ 2) = (1 - x) ^ 2 / (1 + x ^ 2) := by
  field_simp
  ring

/-- The collisional and wall losses per volume add up to (w1 + w2)(ne + k·nn), where k = w2/(w1 + w2). -/
theorem collisional_and_wall_losses_combined (ne nn w1 w2 : ℝ) (hne : 0 < ne) (hnn : 0 < nn) (hw1 : 0 < w1) (hw2 : 0 < w2) :
    w1 * ne + w2 * (ne + nn) = (w1 + w2) * (ne + w2 / (w1 + w2) * nn) := by
  field_simp
  ring

/-- At frozen negative-ion density, the logarithmic slope with respect to ne of ne + k·nn, to which the lost power is proportional, is 1/(1 + k·nn/ne). -/
theorem lost_power_logarithmic_slope (k ne nn : ℝ) (hk : 0 < k) (hne : 0 < ne) (hnn : 0 < nn) :
    ne * deriv (fun ne ↦ log (ne + k * nn)) ne = 1 / (1 + k * nn / ne) := by
  have hder : HasDerivAt (fun ne ↦ log (ne + k * nn)) _ ne :=
    ((hasDerivAt_id' _).add_const (k * nn)).log (by positivity)
  rw [hder.deriv]
  field_simp

/-- The curve Yx, on which absorbed and lost power balance when y = Yx, factors as x(2p − 1 − x²)/(1 + x²). -/
theorem equilibrium_curve_factored (x p Yx : ℝ) (hx : 0 < x) (hp : 0 < p) (eYx : Yx = 2 * p * x / (1 + x ^ 2) - x) :
    Yx = x * (2 * p - 1 - x ^ 2) / (1 + x ^ 2) := by
  subst eYx
  field_simp
  ring

/-- At fixed drive p, the derivative of the equilibrium curve Yx with respect to x is 2p(1 − x²)/(1 + x²)² − 1. -/
theorem equilibrium_curve_slope (x p : ℝ) (hx : 0 < x) (hp : 0 < p) :
    deriv (fun x ↦ 2 * p * x / (1 + x ^ 2) - x) x = 2 * p * (1 - x ^ 2) / (1 + x ^ 2) ^ 2 - 1 := by
  have hder : HasDerivAt (fun x ↦ 2 * p * x / (1 + x ^ 2) - x) _ x :=
    (((hasDerivAt_id' _).const_mul (2 * p)).fun_div (((hasDerivAt_id' _).fun_pow 2).const_add 1) (by positivity)).fun_sub (hasDerivAt_id' _)
  rw [hder.deriv]
  ring

/-- At fixed drive p, minus the derivative of Yx with respect to x, multiplied by (1 + x²)², equals x⁴ + 2(1 + p)x² + 1 − 2p. -/
theorem equilibrium_curve_slope_as_quadratic_in_x_squared (x p : ℝ) (hx : 0 < x) (hp : 0 < p) :
    (-deriv (fun x ↦ 2 * p * x / (1 + x ^ 2) - x) x) * (1 + x ^ 2) ^ 2 = x ^ 4 + 2 * (1 + p) * x ^ 2 + 1 - 2 * p := by
  have hder : HasDerivAt (fun x ↦ 2 * p * x / (1 + x ^ 2) - x) _ x :=
    (((hasDerivAt_id' _).const_mul (2 * p)).fun_div (((hasDerivAt_id' _).fun_pow 2).const_add 1) (by positivity)).fun_sub (hasDerivAt_id' _)
  rw [hder.deriv]
  field_simp
  ring

/-- With w1 the recombination coefficient, ne = nz·x and nn = nz·y/k, the attachment rate minus the recombination rate, multiplied by k/nz, equals w1·nz·Gx, where Gx = k·a·x − y(x + y/k). -/
theorem negative_ion_rate_in_reduced_variables (x y k a nz w1 Gx : ℝ) (hx : 0 < x) (hy : 0 < y) (hk : 0 < k) (ha : 0 < a) (hnz : 0 < nz)
    (hw1 : 0 < w1) (eGx : Gx = k * a * x - y * (x + y / k)) :
    k / nz * (a * w1 * nz * (nz * x) - w1 * (nz * x + nz * y / k) * (nz * y / k)) = w1 * nz * Gx := by
  subst eGx
  field_simp

/-- At the drive p = (1 + x²)(1 + k·al)/2, the equilibrium curve Yx takes the value k·al·x, the reduced negative-ion density at electronegativity al. The y that is subtracted and added back cancels. -/
theorem drive_that_balances_power_at_given_electronegativity (x y k al : ℝ) (hx : 0 < x) (hy : 0 < y) (hk : 0 < k) (hal : 0 < al) :
    2 * ((1 + x ^ 2) * (1 + k * al) / 2) * x / (1 + x ^ 2) - x - y + y = k * al * x := by
  field_simp
  ring

end PowerBalanceOfAnInductiveDischarge
